import Mathlib

/-!
# Etching an oxide channel under a membrane: diffusion and front speed

Hydrofluoric acid (HF) enters at the open edge of an oxide strip between a flat substrate and an inert membrane, and cuts the oxide back. The cleared part is a channel filled with liquid. The front moves at kk times the HF concentration there, and diffusion is quasi-steady: at each instant the concentration profile is the steady one for the present channel length.

x is the distance from the open edge, t the etching time, and dl a given channel length. Dd is the diffusivity of HF, kk the rate coefficient, and bb the moles of HF consumed per unit volume of oxide. cb is the HF concentration in the bath and at the open edge, cs that at the front. els = Dd/(bb·kk) is the channel length at which cs is half of cb, and dt1 is the channel length at time t.
-/

open Real

namespace EtchingAnOxideChannelUnderA

/-- For a straight-line concentration profile from cb at the open edge to cs = cb/(1 + bb·kk·dl/Dd) at the front, the diffusive flux towards the front equals bb·kk·cs, the HF consumed there per unit area and time. -/
theorem diffusive_flux_of_linear_profile_eq_front_consumption (x dl Dd kk bb cb cs : ℝ) (hx : 0 < x) (hdl : 0 < dl) (hDd : 0 < Dd) (hkk : 0 < kk)
    (hbb : 0 < bb) (hcb : 0 < cb) (ecs : cs = cb / (1 + bb * kk * dl / Dd)) :
    (-Dd) * deriv (fun x ↦ cb - (cb - cb / (1 + bb * kk * dl / Dd)) * x / dl) x = bb * kk * cs := by
  subst ecs
  have hder : HasDerivAt (fun x ↦ cb - (cb - cb / (1 + bb * kk * dl / Dd)) * x / dl) _ x :=
    (((hasDerivAt_id' _).const_mul (cb - cb / (1 + bb * kk * dl / Dd))).div_const dl).const_sub cb
  rw [hder.deriv]
  field_simp
  ring

/-- The channel length els·(√(1 + 2·kk·cb·t/els) − 1) has the time derivative kk·cb/(1 + bb·kk·dt1/Dd), which is the quasi-steady front speed at the length dt1 reached at time t. -/
theorem channel_length_formula_satisfies_front_speed_law (t Dd kk bb cb els dt1 : ℝ) (ht : 0 < t) (hDd : 0 < Dd) (hkk : 0 < kk) (hbb : 0 < bb)
    (hcb : 0 < cb) (hne : 1 + bb * kk * dt1 / Dd ≠ 0) (eels : els = Dd / (bb * kk))
    (edt1 : dt1 = els * (√(1 + 2 * kk * cb * t / els) - 1)) :
    deriv (fun t ↦ Dd / (bb * kk) * (√(1 + 2 * kk * cb * t / (Dd / (bb * kk))) - 1)) t = kk * cb / (1 + bb * kk * dt1 / Dd) := by
  subst edt1 eels
  have hder : HasDerivAt (fun t ↦ Dd / (bb * kk) * (√(1 + 2 * kk * cb * t / (Dd / (bb * kk))) - 1)) _ t :=
    ((((((hasDerivAt_id' _).const_mul (2 * kk * cb)).div_const (Dd / (bb * kk))).const_add 1).sqrt (by positivity)).sub_const 1).const_mul (Dd / (bb * kk))
  rw [hder.deriv]
  grind

end EtchingAnOxideChannelUnderA
